import Mathlib

/-!
# Maximum power gain of a cross-neutralised transistor pair: two algebraic identities

Two identical transistors form a linear differential stage at angular frequency ω, with passive source and load. Each has positive transconductance g_m, input conductance g_i and output conductance g_o. Feedback is purely capacitive: a gate–drain capacitance C_gd, and a neutralising capacitor C_n from each gate to the opposite drain.

Put q = g_i·g_o and let x = ω(C_n − C_gd) be the residual feedback susceptance. The symbol uv is U = g_m²/(4q), the greatest power gain at x = 0. For U > 1 the differential mode is unconditionally stable in the window x² < x₀² = q/(U − 1). The symbol sv is s = √(1 − x²/x₀²), which is 1 at the window's centre and tends to 0 at its edges.

Inside the window the greatest power gain is G_max = (g_m² + x²)/(2q(1 + s) + x²). The theorems simplify this expression, taken as given.
-/

open Real

namespace MaximumPowerGainOfACross

/-- For positive s and U and a nonzero denominator, the gain expression ((2U − 1)² − s²)/((1 + s)(2U − 1 − s)) reduces to (2U − 1 + s)/(1 + s). -/
theorem max_gain_common_factor_cancels (sv uv : ℝ) (hsv : 0 < sv) (huv : 0 < uv) (hne : (1 + sv) * (2 * uv - 1 - sv) ≠ 0) :
    ((2 * uv - 1) ^ 2 - sv ^ 2) / ((1 + sv) * (2 * uv - 1 - sv)) = (2 * uv - 1 + sv) / (1 + sv) := by
  grind

/-- The expression for G_max, with numerator and denominator divided by q and written using g_m²/q = 4U and x²/q = (1 − s²)/(U − 1), equals 1 + 2(U − 1)/(1 + s). This holds for positive s and U with U ≠ 1 and a nonzero denominator. -/
theorem max_gain_closed_form (sv uv : ℝ) (hsv : 0 < sv) (huv : 0 < uv)
    (hne : 2 * (1 + sv) + (1 - sv ^ 2) / (uv - 1) ≠ 0) (hne1 : uv - 1 ≠ 0) :
    (4 * uv + (1 - sv ^ 2) / (uv - 1)) / (2 * (1 + sv) + (1 - sv ^ 2) / (uv - 1)) = 1 + 2 * (uv - 1) / (1 + sv) := by
  grind

end MaximumPowerGainOfACross
